import Mathlib

/-!
# Wertheim's theory of association: free-energy derivatives and mass action

Wertheim's theory treats fluids of rigid molecules with attractive sites; two molecules share at most one bond, and each site bonds at most once. For two sites A, B: rr is the number density, s0 the density of unbonded molecules, and sA (sB) is s0 plus the density of molecules bonded only at A (B). cA2, cB2, cAB2 are Wertheim's coefficients for {A}, {B}, {A,B}. The association free energy per volume over kT is taken as F − C, where F = rr·ln(s0/rr) + cA2·sB + cB2·sA + cAB2·s0 and C sums irreducible association graphs. First-order theory keeps single-bond graphs. xa, xb are the fractions of molecules unbonded at A, B; daa, dab, dbb are the bonding volumes of pairs AA, AB, BB. In four-site water (two donors, two acceptors), s is density times donor–acceptor bonding volume, and Xs the unbonded site fraction.
-/

open Real

namespace WertheimSTheoryOfAssociationFree

/-- For the densities of independently bonding sites, s0 = rr·xa·xb, sA = rr·xb and sB = rr·xa, the two-site coefficient satisfies cAB2 + 1 = 1, that is, it vanishes. -/
theorem two_site_coefficient_vanishes_for_independent_sites (rr xa xb : ℝ) (hrr : 0 < rr) (hxa : 0 < xa) (hxb : 0 < xb) :
    (rr - rr * xb - rr * xa + rr * xa * xb) / (rr * xa * xb) - (rr * xb - rr * xa * xb) / (rr * xa * xb) * ((rr * xa - rr * xa * xb) / (rr * xa * xb)) + 1 = 1 := by
  field_simp
  ring

/-- For two sites, the first-order trial association free energy per molecule over kT is ln xa + ln xb + 2 − xa − xb − rr·(daa·xa² + 2·dab·xa·xb + dbb·xb²)/2. Its partial derivative with respect to xa is 1/xa − 1 − rr·(daa·xa + dab·xb). -/
theorem first_order_trial_free_energy_deriv_xa (rr xa xb daa dab dbb : ℝ) (hrr : 0 < rr) (hxa : 0 < xa) (hxb : 0 < xb) (hdaa : 0 < daa)
    (hdab : 0 < dab) (hdbb : 0 < dbb) :
    deriv (fun xa ↦ log xa + log xb + 2 - xa - xb - rr * (daa * xa ^ 2 + 2 * dab * xa * xb + dbb * xb ^ 2) / 2) xa = 1 / xa - 1 - rr * (daa * xa + dab * xb) := by
  have hder : HasDerivAt (fun xa ↦ log xa + log xb + 2 - xa - xb - rr * (daa * xa ^ 2 + 2 * dab * xa * xb + dbb * xb ^ 2) / 2) _ xa :=
    ((((((hasDerivAt_id' _).log (by positivity)).add_const (log xb)).add_const 2).fun_sub (hasDerivAt_id' _)).sub_const xb).fun_sub (((((((hasDerivAt_id' _).fun_pow 2).const_mul daa).fun_add (((hasDerivAt_id' _).const_mul (2 * dab)).mul_const xb)).add_const (dbb * xb ^ 2)).const_mul rr).div_const 2)
  rw [hder.deriv]
  ring

/-- For s > 0, the value Xs = 2/(1 + √(1 + 8s)) satisfies the mass-action equation of the four-site water model, 2s·Xs² + Xs = 1. -/
theorem four_site_unbonded_fraction_solves_mass_action (s Xs : ℝ) (hs : 0 < s) (eXs : Xs = 2 / (1 + √(1 + 8 * s))) :
    2 * s * Xs ^ 2 + Xs = 1 := by
  subst eXs
  grind

end WertheimSTheoryOfAssociationFree
